import Mathlib

/-!
# Uncertainty of an areal density from a straight-line X-ray fluorescence calibration

A line of slope b through n standards converts the mean of m fluorescence readings into an areal density x₀ with first-order standard uncertainty s_x. The standards' densities are error-free; the readings have independent Gaussian errors of equal variance, estimated by s² from the fit residuals. The scaled uncertainty is |b|·s_x/s = √(1/m + 1/n + tq²).

xb is the standards' mean density, SS the sum of their squared deviations from xb, tq = (x₀ − xb)/√SS, and qq = 1/m + 1/n. xx is x₀ as a variable. lev = 1/(1/n + tq²) is the number of readings at which their variance share equals the line's. v is 1/m in the first theorem and m in the second, taken as continuous. gg = k²s²/(b²·SS), with k the coverage factor from Student's distribution.
-/

open Real

namespace UncertaintyOfAnArealDensityFrom

/-- The derivative of the scaled uncertainty with respect to the reciprocal number of readings, at fixed lev, is √lev/2 where that reciprocal is zero. -/
theorem deriv_scaled_uncertainty_at_zero_reciprocal_readings (lev : ℝ) (hlev : 0 < lev) :
    deriv (fun v ↦ √(v + 1 / lev)) 0 = √lev / 2 := by
  have hder : HasDerivAt (fun v ↦ √(v + 1 / lev)) _ 0 :=
    ((hasDerivAt_id' _).add_const (1 / lev)).sqrt (by positivity)
  rw [hder.deriv]
  simp
  ring

/-- The ratio of s_x to its part from the unknown's readings alone, s/(|b|√m), has the derivative 1/(2·lev) with respect to the number of readings at zero, with lev fixed. -/
theorem deriv_uncertainty_ratio_at_zero_readings (lev : ℝ) (hlev : 0 < lev) :
    deriv (fun v ↦ √(1 + v / lev)) 0 = 1 / (2 * lev) := by
  have hder : HasDerivAt (fun v ↦ √(1 + v / lev)) _ 0 :=
    (((hasDerivAt_id' _).div_const lev).const_add 1).sqrt (by positivity)
  rw [hder.deriv]
  simp
  ring

/-- At zero density, the derivative of the scaled uncertainty with respect to the unknown's density is −xb/(SS·√(qq + xb²/SS)). -/
theorem deriv_scaled_uncertainty_at_zero_density (qq SS xb : ℝ) (hqq : 0 < qq) (hSS : 0 < SS) (hxb : 0 < xb) :
    deriv (fun xx ↦ √(qq + (xx - xb) ^ 2 / SS)) 0 = (-xb) / (SS * √(qq + xb ^ 2 / SS)) := by
  have hder : HasDerivAt (fun xx ↦ √(qq + (xx - xb) ^ 2 / SS)) _ 0 :=
    (((((hasDerivAt_id' _).sub_const xb).fun_pow 2).div_const SS).const_add qq).sqrt (by positivity)
  rw [hder.deriv]
  ring

/-- The ratio of the half-width of the coverage interval with the full slope error to the first-order half-width k·s_x has the derivative 1 − qq/(2(qq + tq²)) with respect to gg at gg = 0, for an unknown denser than the standards' mean. -/
theorem deriv_interval_half_width_ratio_at_zero_gg (qq tq : ℝ) (hqq : 0 < qq) (htq : 0 < tq) (hne : (1 - 0) * √(qq + tq ^ 2) ≠ 0) :
    deriv (fun gg ↦ √(qq * (1 - gg) + tq ^ 2) / ((1 - gg) * √(qq + tq ^ 2))) 0 = 1 - qq / (2 * (qq + tq ^ 2)) := by
  have hder : HasDerivAt (fun gg ↦ √(qq * (1 - gg) + tq ^ 2) / ((1 - gg) * √(qq + tq ^ 2))) _ 0 :=
    (((((hasDerivAt_id' _).const_sub 1).const_mul qq).add_const (tq ^ 2)).sqrt (by positivity)).fun_div (((hasDerivAt_id' _).const_sub 1).mul_const (√(qq + tq ^ 2))) (by positivity)
  rw [hder.deriv]
  grind

end UncertaintyOfAnArealDensityFrom
